import Mathlib

/-!
# Chlorine coverage and ion-driven removal on silicon

Chlorine atoms and argon ions strike a silicon surface together at constant fluxes. Each surface site is empty or holds one chlorine atom. Arriving chlorine sticks only on empty sites, and ions remove it from occupied ones; other channels are left out.

ra is the chlorine removal rate from a fully covered surface, and rb is the adsorption rate on an empty surface, both per unit area and time. nst is the number of sites per unit area, and t is the time. The coverage is the expected fraction of occupied sites: x0 at time zero, covt at time t and cov = rb/(ra + rb) in the steady state. rate = ra·rb/(ra + rb) is the steady removal rate of chlorine per unit area and time. dd is the relative increase of rb when the neutral flux rises.
-/

open Real

namespace ChlorineCoverageAndIonDrivenRemoval

/-- The coverage that relaxes exponentially from x0 to cov satisfies the site balance: nst times its time derivative equals adsorption on empty sites, rb·(1 − covt), minus removal from occupied sites, ra·covt. -/
theorem exponential_coverage_satisfies_site_balance (ra rb nst t x0 cov covt : ℝ) (hra : 0 < ra) (hrb : 0 < rb) (hnst : 0 < nst) (ht : 0 < t)
    (hx0 : 0 < x0) (ecov : cov = rb / (ra + rb))
    (ecovt : covt = cov + (x0 - cov) * exp ((-(ra + rb)) * t / nst)) :
    nst * deriv (fun t ↦ rb / (ra + rb) + (x0 - rb / (ra + rb)) * exp ((-(ra + rb)) * t / nst)) t = rb * (1 - covt) - ra * covt := by
  subst ecovt ecov
  have hder : HasDerivAt (fun t ↦ rb / (ra + rb) + (x0 - rb / (ra + rb)) * exp ((-(ra + rb)) * t / nst)) _ t :=
    ((((hasDerivAt_id' _).const_mul (-(ra + rb))).div_const nst).exp.const_mul (x0 - rb / (ra + rb))).const_add (rb / (ra + rb))
  rw [hder.deriv]
  field_simp
  ring

/-- At time zero, the exponentially relaxing coverage equals the initial coverage x0. -/
theorem exponential_coverage_starts_at_initial_value (ra rb nst x0 : ℝ) (hra : 0 < ra) (hrb : 0 < rb) (hnst : 0 < nst) (hx0 : 0 < x0) :
    rb / (ra + rb) + (x0 - rb / (ra + rb)) * exp ((-(ra + rb)) * 0 / nst) = x0 := by
  norm_num

/-- The derivative of ln(rate) with respect to ln(ra), at fixed rb, equals the steady coverage cov. -/
theorem log_log_slope_of_rate_in_ra_eq_coverage (ra rb cov rate : ℝ) (hra : 0 < ra) (hrb : 0 < rb) (ecov : cov = rb / (ra + rb))
    (erate : rate = ra * rb / (ra + rb)) :
    ra * deriv (fun ra ↦ ra * rb / (ra + rb)) ra / rate = cov := by
  subst erate ecov
  have hder : HasDerivAt (fun ra ↦ ra * rb / (ra + rb)) _ ra :=
    ((hasDerivAt_id' _).mul_const rb).fun_div ((hasDerivAt_id' _).add_const rb) (by positivity)
  rw [hder.deriv]
  field_simp
  ring

/-- The derivative of ln(rate) with respect to ln(rb), at fixed ra, equals the steady fraction of empty sites, 1 − cov. -/
theorem log_log_slope_of_rate_in_rb_eq_empty_fraction (ra rb cov rate : ℝ) (hra : 0 < ra) (hrb : 0 < rb) (ecov : cov = rb / (ra + rb))
    (erate : rate = ra * rb / (ra + rb)) :
    rb * deriv (fun rb ↦ ra * rb / (ra + rb)) rb / rate = 1 - cov := by
  subst erate ecov
  have hder : HasDerivAt (fun rb ↦ ra * rb / (ra + rb)) _ rb :=
    ((hasDerivAt_id' _).const_mul ra).fun_div ((hasDerivAt_id' _).const_add ra) (by positivity)
  rw [hder.deriv]
  field_simp

/-- When rb grows by the factor 1 + dd at fixed ra, the ratio of the new steady removal rate to the original one is 1 plus the linear term (1 − cov)·dd, minus the remainder cov·(1 − cov)·dd²/(1 + cov·dd). -/
theorem rate_ratio_after_relative_increase_of_adsorption (ra rb dd cov rate : ℝ) (hra : 0 < ra) (hrb : 0 < rb) (hdd : 0 < dd)
    (ecov : cov = rb / (ra + rb)) (erate : rate = ra * rb / (ra + rb)) :
    ra * (rb * (1 + dd)) / (ra + rb * (1 + dd)) / rate = 1 + (1 - cov) * dd - cov * (1 - cov) * dd ^ 2 / (1 + cov * dd) := by
  subst erate ecov
  field_simp
  ring

end ChlorineCoverageAndIonDrivenRemoval
